import Mathlib

/-!
# Energy of a classical hole droplet at fixed radius

Positively charged holes lie in a plane of zero thickness, in a parabolic trap with potential energy k·r²/2 per hole at distance r from the centre. Two holes at distance d repel with energy g/d. The holes are treated as a continuous classical density, and the energy consists of trap energy and Coulomb repulsion alone. M is the number of holes and b is the radius of the disc they fill.

The density is taken as n(r) = (c₀ + q·P₂(ξ))/ξ, with ξ = √(1 − r²/b²), the Legendre polynomial P₂ and c₀ = M/(2πb²). The amplitude q changes the shape of the density at fixed M and b. The part of the energy that depends on q is π³gb³q²/20 − 2πkb⁴q/15.
-/

open Real

namespace EnergyOfAClassicalHoleDroplet

/-- At fixed radius b, the derivative of the q-dependent part of the energy with respect to q is zero at q = 4kb/(3π²g). -/
theorem energy_stationary_in_mode_amplitude (g k b : ℝ) (hg : 0 < g) (hk : 0 < k) (hb : 0 < b) :
    deriv (fun q ↦ π ^ 3 * g * b ^ 3 * q ^ 2 / 20 - 2 * π * k * b ^ 4 * q / 15) (4 * k * b / (3 * π ^ 2 * g)) = 0 := by
  have hder : HasDerivAt (fun q ↦ π ^ 3 * g * b ^ 3 * q ^ 2 / 20 - 2 * π * k * b ^ 4 * q / 15) _ (4 * k * b / (3 * π ^ 2 * g)) :=
    ((((hasDerivAt_id' _).fun_pow 2).const_mul (π ^ 3 * g * b ^ 3)).div_const 20).fun_sub (((hasDerivAt_id' _).const_mul (2 * π * k * b ^ 4)).div_const 15)
  rw [hder.deriv]
  grind

/-- With the amplitude q = 4kb/(3π²g), the sum of trap and Coulomb energy equals πgM²/(4b) + Mkb²/3 − 4k²b⁵/(45πg). -/
theorem droplet_energy_at_stationary_amplitude (g k M b : ℝ) (hg : 0 < g) (hk : 0 < k) (hM : 0 < M) (hb : 0 < b) :
    π * g * M ^ 2 / (4 * b) + M * k * b ^ 2 / 3 + π ^ 3 * g * b ^ 3 * (4 * k * b / (3 * π ^ 2 * g)) ^ 2 / 20 - 2 * π * k * b ^ 4 * (4 * k * b / (3 * π ^ 2 * g)) / 15 = π * g * M ^ 2 / (4 * b) + M * k * b ^ 2 / 3 - 4 * k ^ 2 * b ^ 5 / (45 * π * g) := by
  field_simp
  ring

end EnergyOfAClassicalHoleDroplet
